import Mathlib

/-!
# Compliances and contact zone of a crack on a copper–oxide interface

An interface void is modelled as a traction-free crack |x| < b between bonded, isotropic, linearly elastic half-spaces in plane strain. Materials 1 (above) and 2 (below) have shear moduli m1, m2 and Kolosov constants k1, k2 (κ = 3−4ν). P1, P2 stand for the Kolosov–Muskhelishvili potentials on the interface, complex in general but positive reals here. The compliances are A = k1/m1+1/m2 and B = k2/m2+1/m1. For identical materials, Ey is Young's modulus and nn the Poisson ratio ν. The magnitude of the oscillation index ε = ln(A/B)/(2π) is ee.

Taken as given: with continuous traction, the crack's contribution to 2∂(u_x+iu_y)/∂x, u being displacement, is (k1·P1−P2)/m1 above and (k2·P2−P1)/m2 below. Under remote tension σ, the central opening is σb√(AB)/2, and for small nonzero ee the faces begin to overlap at distance r_c ≈ 2b·exp(−π/(2·ee)) from a tip.
-/

open Real

namespace CompliancesAndContactZoneOfA

/-- For positive real values of the potentials, the expression for twice the displacement gradient on the upper face minus that on the lower face equals A·P1 − B·P2. -/
theorem displacement_gradient_jump_in_terms_of_compliances (k1 k2 m1 m2 P1 P2 : ℝ) (hk1 : 0 < k1) (hk2 : 0 < k2) (hm1 : 0 < m1) (hm2 : 0 < m2)
    (hP1 : 0 < P1) (hP2 : 0 < P2) :
    (k1 * P1 - P2) / m1 - (k2 * P2 - P1) / m2 = (k1 / m1 + 1 / m2) * P1 - (k2 / m2 + 1 / m1) * P2 := by
  ring

/-- For identical materials with κ = 3 − 4ν and shear modulus μ = Ey/(2(1 + ν)), where Ey and ν are positive, half the compliance, (κ + 1)/(2μ), equals 4(1 − ν²)/Ey. -/
theorem half_compliance_for_identical_materials (Ey nn : ℝ) (hEy : 0 < Ey) (hnn : 0 < nn) :
    (3 - 4 * nn + 1) / (Ey / (2 * (1 + nn))) / 2 = 4 * (1 - nn ^ 2) / Ey := by
  field_simp
  ring

/-- For the small-index form of the contact zone, r_c = 2b·exp(−π/(2|ε|)), the logarithmic sensitivity |ε|·d(ln r_c)/d|ε| at fixed crack half-length b equals π/(2|ε|). -/
theorem log_sensitivity_of_approximate_contact_zone_to_oscillation_index (b ee : ℝ) (hb : 0 < b) (hee : 0 < ee) :
    ee * deriv (fun ee ↦ log (2 * b * exp ((-π) / (2 * ee)))) ee = π / (2 * ee) := by
  have hder : HasDerivAt (fun ee ↦ log (2 * b * exp ((-π) / (2 * ee)))) _ ee :=
    (((hasDerivAt_const _ (-π)).fun_div ((hasDerivAt_id' _).const_mul 2) (by positivity)).exp.const_mul (2 * b)).log (by positivity)
  rw [hder.deriv]
  field_simp
  ring

end CompliancesAndContactZoneOfA
